import Mathlib

/-!
# Critical radius and nucleation barrier of a monolayer disc on a foreign substrate

A metal is electrodeposited at fixed potential as a disc one atomic layer high on a foreign substrate. Here s is the area per atom, ep the step energy per length (independent of direction and curvature), q = ze the charge per ion, v the overpotential (positive when cathodic), and w the uniform excess interfacial energy per area. The net gain per atom is q·v − s·w, and a disc of radius r has free energy Gr = 2π·r·ep − π·r²·(q·v − s·w)/s. Define rc = s·ep/(q·v − s·w) and Gc = π·s·ep²/(q·v − s·w). For positive net gain, rc is the critical radius, Gc the nucleation barrier, and π·rc²/s the number of atoms in the critical disc. The quantities r, s, ep, q, v and w are taken as positive; the net gain is only assumed nonzero.
-/

open Real

namespace CriticalRadiusAndNucleationBarrierOf

/-- The free energy of a disc of radius r equals Gc minus π·(q·v − s·w)/s times (r − rc)². -/
theorem disc_free_energy_completed_square (r s ep q v w Gc Gr rc : ℝ) (hr : 0 < r) (hs : 0 < s) (hep : 0 < ep) (hq : 0 < q)
    (hv : 0 < v) (hw : 0 < w) (hne : q * v - s * w ≠ 0)
    (eGc : Gc = π * s * ep ^ 2 / (q * v - s * w))
    (eGr : Gr = 2 * π * r * ep - π * r ^ 2 * (q * v - s * w) / s)
    (erc : rc = s * ep / (q * v - s * w)) :
    Gr = Gc - π * (q * v - s * w) / s * (r - rc) ^ 2 := by
  subst erc eGr eGc
  field_simp
  ring

/-- The derivative of the disc's free energy with respect to its radius vanishes at rc. -/
theorem disc_free_energy_stationary_at_critical_radius (s ep q v w rc : ℝ) (hs : 0 < s) (hep : 0 < ep) (hq : 0 < q) (hv : 0 < v) (hw : 0 < w)
    (hne : q * v - s * w ≠ 0) (erc : rc = s * ep / (q * v - s * w)) :
    deriv (fun r ↦ 2 * π * r * ep - π * r ^ 2 * (q * v - s * w) / s) rc = 0 := by
  subst erc
  have hder : HasDerivAt (fun r ↦ 2 * π * r * ep - π * r ^ 2 * (q * v - s * w) / s) _ (s * ep / (q * v - s * w)) :=
    (((hasDerivAt_id' _).const_mul (2 * π)).mul_const ep).fun_sub (((((hasDerivAt_id' _).fun_pow 2).const_mul π).mul_const (q * v - s * w)).div_const s)
  rw [hder.deriv]
  grind

/-- At the radius rc, the disc's free energy equals Gc. -/
theorem disc_free_energy_at_critical_radius_eq_barrier (s ep q v w Gc rc : ℝ) (hs : 0 < s) (hep : 0 < ep) (hq : 0 < q) (hv : 0 < v) (hw : 0 < w)
    (hne : q * v - s * w ≠ 0) (eGc : Gc = π * s * ep ^ 2 / (q * v - s * w))
    (erc : rc = s * ep / (q * v - s * w)) :
    2 * π * rc * ep - π * rc ^ 2 * (q * v - s * w) / s = Gc := by
  subst erc eGc
  field_simp
  ring

/-- With s, ep, q and w held fixed, the derivative of Gc with respect to the overpotential v is −q·π·rc²/s. For positive net gain, this is minus the charge per ion times the number of atoms in the critical disc. -/
theorem barrier_overpotential_slope_eq_neg_charge_mul_atom_count (s ep q v w rc : ℝ) (hs : 0 < s) (hep : 0 < ep) (hq : 0 < q) (hv : 0 < v) (hw : 0 < w)
    (hne : q * v - s * w ≠ 0) (erc : rc = s * ep / (q * v - s * w)) :
    deriv (fun v ↦ π * s * ep ^ 2 / (q * v - s * w)) v = (-q) * π * rc ^ 2 / s := by
  subst erc
  have hder : HasDerivAt (fun v ↦ π * s * ep ^ 2 / (q * v - s * w)) _ v :=
    (hasDerivAt_const _ (π * s * ep ^ 2)).fun_div (((hasDerivAt_id' _).const_mul q).sub_const (s * w)) hne
  rw [hder.deriv]
  field_simp
  ring

end CriticalRadiusAndNucleationBarrierOf
